import Mathlib

/-!
# Growth rates on a miscut Si(111) wafer

A silicon film grows on a Si(111) wafer whose surface is a staircase of terraces and steps. Terraces grow along their own normal at the rate g, and steps advance at the speed v, independent of their spacing. A surface inclined at the angle u from the terraces then has the normal growth rate g cos u + v |sin u|.

The wafer surface itself is inclined at the miscut angle a from the terraces. A local surface of slope p, measured relative to the wafer surface, is inclined at a + arctan p. Its growth rate along the wafer normal is its normal growth rate times √(1 + p²). Here a different normal growth rate is assumed as an example: exp(k φ) at the angle φ from the terraces, in units of its value at φ = 0, with a constant k > 0. Angles are in radians.
-/

open Real

namespace GrowthRatesOnAMiscutSi

/-- In the terrace and step model, surfaces inclined at u and −u from the terraces have the same normal growth rate. -/
theorem normal_growth_rate_same_at_opposite_angles (u g v : ℝ) (hu : 0 < u) (hg : 0 < g) (hv : 0 < v) :
    g * cos u + v * |sin u| - g * cos (-u) - v * |sin (-u)| = 0 := by
  norm_num

/-- For the exponential normal growth rate, the derivative of the growth rate along the wafer normal with respect to the slope p, taken at p = 0, is k exp(k a). This is the derivative of the normal growth rate with respect to angle at the miscut angle a. -/
theorem deriv_vertical_rate_at_zero_slope_for_exponential_rate (a k : ℝ) (ha : 0 < a) (hk : 0 < k) :
    deriv (fun p ↦ exp (k * (a + arctan p)) * √(1 + p ^ 2)) 0 = k * exp (k * a) := by
  have hder : HasDerivAt (fun p ↦ exp (k * (a + arctan p)) * √(1 + p ^ 2)) _ 0 :=
    (((hasDerivAt_id' _).arctan.const_add a).const_mul k).exp.fun_mul ((((hasDerivAt_id' _).fun_pow 2).const_add 1).sqrt (by positivity))
  rw [hder.deriv]
  simp
  ring

end GrowthRatesOnAMiscutSi
